import Mathlib

/-!
# Dopant diffusion along columnar grains and their boundaries

A dopant diffuses along a film of alternating parallel slabs, grains and grain boundaries, with constant diffusivities dg in the grains and db in the boundaries. The half-width of a grain is el, that of a boundary aa. At each interface the concentration on the boundary side is sg times that on the grain side. All five quantities are positive.

At lateral equilibrium, ws is the share of dopant held in the boundaries. The long-time diffusivity of the mean concentration along the slabs is de. A concentration wave of wavenumber k along the slabs has the slowest decay rate de·k² − Bs·k⁴, up to fourth order in k. The time ts is the correlation time of a dopant atom's presence in the boundaries: the time integral of the equilibrium covariance of that presence, divided by its variance ws·(1 − ws).
-/

open Real

namespace DopantDiffusionAlongColumnarGrainsAnd

/-- The effective diffusivity is the mean of the grain and boundary diffusivities, weighted by the shares of dopant in the grains and in the boundaries. -/
theorem effective_diffusivity_eq_dopant_share_weighted_mean (dg db sg el aa de ws : ℝ) (hdg : 0 < dg) (hdb : 0 < db) (hsg : 0 < sg) (hel : 0 < el)
    (haa : 0 < aa) (ede : de = (el * dg + sg * aa * db) / (el + sg * aa))
    (ews : ws = sg * aa / (el + sg * aa)) :
    de = (1 - ws) * dg + ws * db := by
  subst ews ede
  field_simp
  ring

/-- The coefficient Bs, given as the sum of a grain term and a boundary term, equals the product of the two dopant shares, the squared difference of the diffusivities and the correlation time ts. -/
theorem quartic_decay_coefficient_eq_correlation_time_form (dg db sg el aa de ws Bs ts : ℝ) (hdg : 0 < dg) (hdb : 0 < db) (hsg : 0 < sg)
    (hel : 0 < el) (haa : 0 < aa) (ede : de = (el * dg + sg * aa * db) / (el + sg * aa))
    (ews : ws = sg * aa / (el + sg * aa))
    (eBs : Bs = (1 - ws) * el ^ 2 * (de - dg) ^ 2 / (3 * dg) + ws * aa ^ 2 * (db - de) ^ 2 / (3 * db))
    (ets : ts = ws * el ^ 2 / (3 * dg) + (1 - ws) * aa ^ 2 / (3 * db)) :
    Bs = ws * (1 - ws) * (db - dg) ^ 2 * ts := by
  subst ets eBs ews ede
  field_simp
  ring

end DopantDiffusionAlongColumnarGrainsAnd
